import Mathlib

/-!
# Initial decay rate of a timed Dicke state in a Gaussian atomic cloud

Nn identical two-level atoms at rest, placed independently with a Gaussian density of rms width σ per axis, share one excitation in a timed Dicke state, phased like a resonant plane wave of wave number k. Light is treated as a scalar wave, and Fermi's golden rule is applied (weak coupling, short transit time). The dimensionless cloud size is sv = kσ, and bb is the peak resonant optical depth, equal to 2·Nn/sv². With Γ the single-atom decay rate, the position-averaged initial decay rate Γ_N is taken as given: Γ_N/Γ = 1 + (Nn − 1)(1 − exp(−4·sv²))/(4·sv²). For a large cloud this is approximately 1 + bb/8. The emission consists of an isotropic background carrying the rate Γ and a forward lobe carrying the share 1 − Γ/Γ_N. The theorems are algebraic steps, with sv, Nn and bb positive real numbers.
-/

open Real

namespace InitialDecayRateOfATimed

/-- The initial decay rate in units of the single-atom rate equals 1 plus one eighth of the optical depth 2·Nn/sv², minus the remainder (1 + (Nn − 1)·exp(−4·sv²))/(4·sv²). -/
theorem decay_rate_ratio_eq_one_add_optical_depth_div_eight_sub_remainder (sv Nn : ℝ) (hsv : 0 < sv) (hNn : 0 < Nn) :
    1 + (Nn - 1) * (1 - exp ((-4) * sv ^ 2)) / (4 * sv ^ 2) = 1 + 2 * Nn / sv ^ 2 / 8 - (1 + (Nn - 1) * exp ((-4) * sv ^ 2)) / (4 * sv ^ 2) := by
  ring

/-- With the large-cloud value Γ_N/Γ = 1 + bb/8, the forward lobe's share 1 − Γ/Γ_N of the initial emission equals bb/(8 + bb). -/
theorem large_cloud_forward_lobe_share_in_terms_of_optical_depth (bb : ℝ) (hbb : 0 < bb) :
    1 - 1 / (1 + bb / 8) = bb / (8 + bb) := by
  field_simp
  ring

end InitialDecayRateOfATimed
